import Mathlib

/-!
# Mixture-averaged diffusion in a ternary gas

Species i diffuses along one direction through two partner gases j and k. The gas is dilute, at uniform temperature and pressure, without body forces or thermal diffusion, and obeys the Stefan–Maxwell equations. The mole fractions are xi, xj and xk; y is the fraction of j in the partner mixture without i. Dj and Dk are the binary diffusion coefficients of i with j and with k, and Sres = xj/Dj + xk/Dk. The velocity of i is ui, the common velocity of both partners is u, and vstar is the molar-average velocity. grad is the derivative of xi along the direction, as given by the Stefan–Maxwell equation.

For a steady layer with stagnant partners, z is the position, xi and y are the values at z = 0, g is the number flux of i divided by the total number density, and fj and fk are the mole fractions of j and k at z.
-/

open Real

namespace MixtureAveragedDiffusionInATernary

/-- If both partner gases share one velocity, the diffusive flux of i relative to the molar-average velocity, divided by the total number density, is −(1 − xi)/Sres times the gradient of its mole fraction. -/
theorem molar_average_flux_eq_mixture_averaged_fick (xi y Dj Dk ui u xj xk Sres grad vstar : ℝ) (hxi : 0 < xi) (hy : 0 < y) (hDj : 0 < Dj)
    (hDk : 0 < Dk) (hui : 0 < ui) (hu : 0 < u) (hne : Sres ≠ 0) (exj : xj = (1 - xi) * y)
    (exk : xk = (1 - xi) * (1 - y)) (eSres : Sres = xj / Dj + xk / Dk)
    (egrad : grad = xi * xj * (u - ui) / Dj + xi * xk * (u - ui) / Dk)
    (evstar : vstar = xi * ui + xj * u + xk * u) :
    xi * (ui - vstar) = (-(1 - xi)) / Sres * grad := by
  subst evstar egrad eSres exk exj
  grind

/-- The mixture-averaged diffusion coefficient (1 − xi)/Sres equals the harmonic mean of the two binary coefficients, weighted by the partner composition without i. -/
theorem mixture_averaged_coefficient_eq_harmonic_mean (xi y Dj Dk xj xk Sres : ℝ) (hxi : 0 < xi) (hy : 0 < y) (hDj : 0 < Dj) (hDk : 0 < Dk)
    (hne : Sres ≠ 0) (hne1 : y / Dj + (1 - y) / Dk ≠ 0) (exj : xj = (1 - xi) * y)
    (exk : xk = (1 - xi) * (1 - y)) (eSres : Sres = xj / Dj + xk / Dk) :
    (1 - xi) / Sres = 1 / (y / Dj + (1 - y) / Dk) := by
  subst eSres exk exj
  grind

/-- The arithmetic mean of the two binary coefficients, weighted by the partner composition, minus their harmonic mean with the same weights equals y(1 − y)(Dj − Dk)² / ((1 − y)Dj + y Dk). -/
theorem arithmetic_sub_harmonic_mean_diffusion_coefficient (y Dj Dk : ℝ) (hy : 0 < y) (hDj : 0 < Dj) (hDk : 0 < Dk)
    (hne : y / Dj + (1 - y) / Dk ≠ 0) (hne1 : (1 - y) * Dj + y * Dk ≠ 0) :
    y * Dj + (1 - y) * Dk - 1 / (y / Dj + (1 - y) / Dk) = y * (1 - y) * (Dj - Dk) ^ 2 / ((1 - y) * Dj + y * Dk) := by
  grind

/-- With the exponential mole-fraction profiles of the stagnant partners, the mole fraction of i, which is the remainder to one, has the derivative −g(fj/Dj + fk/Dk) with respect to z. -/
theorem deriv_mole_fraction_in_stagnant_layer (xi y Dj Dk g z fj fk : ℝ) (hxi : 0 < xi) (hy : 0 < y) (hDj : 0 < Dj) (hDk : 0 < Dk)
    (hg : 0 < g) (hz : 0 < z) (efj : fj = (1 - xi) * y * exp (g * z / Dj))
    (efk : fk = (1 - xi) * (1 - y) * exp (g * z / Dk)) :
    deriv (fun z ↦ 1 - (1 - xi) * y * exp (g * z / Dj) - (1 - xi) * (1 - y) * exp (g * z / Dk)) z = (-g) * (fj / Dj + fk / Dk) := by
  subst efk efj
  have hder : HasDerivAt (fun z ↦ 1 - (1 - xi) * y * exp (g * z / Dj) - (1 - xi) * (1 - y) * exp (g * z / Dk)) _ z :=
    (((((hasDerivAt_id' _).const_mul g).div_const Dj).exp.const_mul ((1 - xi) * y)).const_sub 1).fun_sub ((((hasDerivAt_id' _).const_mul g).div_const Dk).exp.const_mul ((1 - xi) * (1 - y)))
  rw [hder.deriv]
  ring

end MixtureAveragedDiffusionInATernary
